import Mathlib

/-!
# Drude–Smith conductivity with carrier loss

A short field kick gives charge carriers an extra velocity. Collisions are random and independent, at rate 1/τ. On average a fraction c of the extra velocity (−1 ≤ c ≤ 0) survives the first collision, and nothing survives the second. Carriers are lost at a constant rate Γ, independent of their velocity and collisions, and none are generated. The conductivity at angular frequency ω is then σ = σ₀/(1 + g − ix) · [1 + c/(1 + g − ix)], where σ₀ = Ne²τ/m, with carrier density N at the kick, charge magnitude e and effective mass m. In the theorems, x = ωτ is the dimensionless frequency, g = Γτ the dimensionless loss rate, and a = |c| = −c.
-/

open Real

namespace DrudeSmithConductivityWithCarrierLoss

/-- Without carrier loss, the coefficient of c in Re σ/σ₀ is (1 − x²)/(1 + x²)². It is the derivative of x/(1 + x²) with respect to x. -/
theorem deriv_eq_coefficient_of_c_in_re_conductivity (x : ℝ) (hx : 0 < x) :
    deriv (fun x ↦ x / (1 + x ^ 2)) x = (1 - x ^ 2) / (1 + x ^ 2) ^ 2 := by
  have hder : HasDerivAt (fun x ↦ x / (1 + x ^ 2)) _ x :=
    (hasDerivAt_id' _).fun_div (((hasDerivAt_id' _).fun_pow 2).const_add 1) (by positivity)
  rw [hder.deriv]
  ring

/-- For c = −1 and a positive loss rate, the dc conductivity in units of σ₀, 1/(1 + g) − 1/(1 + g)², equals g/(1 + g)². -/
theorem dc_conductivity_with_loss_at_c_eq_neg_one (g : ℝ) (hg : 0 < g) :
    1 / (1 + g) - 1 / (1 + g) ^ 2 = g / (1 + g) ^ 2 := by
  field_simp
  ring

/-- For a > 1/3, the expression being differentiated is, near g = 0, the square of the value of x at which Re σ peaks. Its derivative with respect to g at g = 0 is 2(3a² − 1)/(1 + a)². -/
theorem deriv_sq_peak_position_at_zero_loss (a : ℝ) (ha : 0 < a) (hne : 1 + a + 0 ≠ 0) :
    deriv (fun g ↦ (1 + g) ^ 2 * (3 * a - 1 - g) / (1 + a + g)) 0 = 2 * (3 * a ^ 2 - 1) / (1 + a) ^ 2 := by
  have hder : HasDerivAt (fun g ↦ (1 + g) ^ 2 * (3 * a - 1 - g) / (1 + a + g)) _ 0 :=
    ((((hasDerivAt_id' _).const_add 1).fun_pow 2).fun_mul ((hasDerivAt_id' _).const_sub (3 * a - 1))).fun_div ((hasDerivAt_id' _).const_add (1 + a)) (by positivity)
  rw [hder.deriv]
  ring

end DrudeSmithConductivityWithCarrierLoss
